import Mathlib

/-!
# Critical-state profile of a Kim slab on the descending field branch

A superconducting slab of thickness 2a lies in an applied field parallel to its faces, without flux creep. At depth x, the induction B obeys the critical-state equation |dB/dx| = μ₀J_c(B), with Kim's law J_c(B) = J_c0·B₀/(B₀ + |B|) evaluated at the local induction. At the surface, B equals the applied field.

In the theorems, b = μ₀H is the applied field, u is the Kim field B₀, s is the field scale B* = μ₀J_c0·a, and y = x/a is the depth in units of the half-thickness. All four are taken positive. On the fully penetrated descent, the profile is B = √((b + u)² + 2usy) − u, and the central field B(a) is its value at y = 1. The hypotheses hne state that the denominators u + B and B(a) + u are nonzero.
-/

open Real

namespace CriticalStateProfileOfAKim

/-- The descending profile B = √((b + u)² + 2usy) − u satisfies dB/dy = su/(u + B), the critical-state equation with Kim's current density taken at the local induction. -/
theorem descending_profile_satisfies_kim_equation (b u s y : ℝ) (hb : 0 < b) (hu : 0 < u) (hs : 0 < s) (hy : 0 < y)
    (hne : u + (√((b + u) ^ 2 + 2 * u * s * y) - u) ≠ 0) :
    deriv (fun y ↦ √((b + u) ^ 2 + 2 * u * s * y) - u) y = s * u / (u + (√((b + u) ^ 2 + 2 * u * s * y) - u)) := by
  have hder : HasDerivAt (fun y ↦ √((b + u) ^ 2 + 2 * u * s * y) - u) _ y :=
    ((((hasDerivAt_id' _).const_mul (2 * u * s)).const_add ((b + u) ^ 2)).sqrt (by positivity)).sub_const u
  rw [hder.deriv]
  ring

/-- On the fully penetrated descent, the derivative of the central field B(a) = √((b + u)² + 2us) − u with respect to the applied field b is (b + u)/(B(a) + u). -/
theorem central_field_slope_on_descent (b u s : ℝ) (hb : 0 < b) (hu : 0 < u) (hs : 0 < s)
    (hne : √((b + u) ^ 2 + 2 * u * s) - u + u ≠ 0) :
    deriv (fun b ↦ √((b + u) ^ 2 + 2 * u * s) - u) b = (b + u) / (√((b + u) ^ 2 + 2 * u * s) - u + u) := by
  have hder : HasDerivAt (fun b ↦ √((b + u) ^ 2 + 2 * u * s) - u) _ b :=
    (((((hasDerivAt_id' _).add_const u).fun_pow 2).add_const (2 * u * s)).sqrt (by positivity)).sub_const u
  rw [hder.deriv]
  ring

end CriticalStateProfileOfAKim
